import Mathlib

/-!
# Pawley and Le Bail intensities of two overlapping powder lines

Two Gaussian powder-diffraction lines of standard deviation sg lie a distance dl apart; x is the scattering angle measured from their midpoint. Only their intensities are unknown. Pawley extraction fits them by least squares, with step h and uniform noise variance s². Le Bail extraction shares each count between the lines in proportion to their current contributions. Line 1 has the fraction f of the total intensity, pa and pb are the fractions of lines 1 and 2 falling on one point, and u = f·pa + (1−f)·pb is the normalised calculated pattern there.

The last theorem concerns a pattern of only two points, with independent Poisson counts ya and yb. There pb refers to the first point, and dl instead means pa−pb at that point, so matching u to ya/(ya+yb) gives the estimate f* = (ya/(ya+yb) − pb)/dl.
-/

open Real

namespace PawleyAndLeBailIntensitiesOf

/-- The squared distances from x to the two line centres, which appear in the exponent of the product of the two Gaussians, add up to 2x² + dl²/2. -/
theorem cross_terms_cancel_in_overlap_exponent (x dl : ℝ) (hdl : 0 < dl) :
    (x + dl / 2) ^ 2 + (x - dl / 2) ^ 2 = 2 * x ^ 2 + dl ^ 2 / 2 := by
  ring

/-- With 1/(4·sg³·√π) taken as the integral of the squared slope of the line profile, the leading-order Pawley variance of the intensity difference, 1/((dl²/4)·integral), equals 8·V₀·sg²/dl². Here V₀ = 2·sg·√π is the variance for an isolated line, and both variances are in units of s²/h. -/
theorem pawley_difference_variance_leading_term (sg dl : ℝ) (hsg : 0 < sg) (hdl : 0 < dl) :
    1 / (dl ^ 2 / 4 / (4 * sg ^ 3 * √π)) = 8 * (2 * sg * √π) * sg ^ 2 / dl ^ 2 := by
  field_simp
  ring

/-- When both lines put the same fraction pa on a point, as coincident lines do, line 1's Le Bail share of the counts there equals its current fraction f. -/
theorem le_bail_share_equals_fraction_for_coincident_lines (pa f : ℝ) (hpa : 0 < pa) (hf : 0 < f) (hne : f * pa + (1 - f) * pa ≠ 0) :
    f * pa / (f * pa + (1 - f) * pa) = f := by
  field_simp
  ring

/-- The derivative with respect to f of line 1's Le Bail share f·pa/u at one point is pa·pb/u². -/
theorem derivative_of_le_bail_share (pa pb f : ℝ) (hpa : 0 < pa) (hpb : 0 < pb) (hf : 0 < f)
    (hne : f * pa + (1 - f) * pb ≠ 0) (hne1 : (f * pa + (1 - f) * pb) ^ 2 ≠ 0) :
    deriv (fun f ↦ f * pa / (f * pa + (1 - f) * pb)) f = pa * pb / (f * pa + (1 - f) * pb) ^ 2 := by
  have hder : HasDerivAt (fun f ↦ f * pa / (f * pa + (1 - f) * pb)) _ f :=
    ((hasDerivAt_id' _).mul_const pa).fun_div (((hasDerivAt_id' _).mul_const pa).fun_add (((hasDerivAt_id' _).const_sub 1).mul_const pb)) hne
  rw [hder.deriv]
  ring

/-- At one point, line 1's Le Bail share f·pa/u minus its current fraction f equals f(1−f) times the derivative of ln u with respect to f. -/
theorem le_bail_share_minus_fraction_eq_scaled_log_derivative (pa pb f : ℝ) (hpa : 0 < pa) (hpb : 0 < pb) (hf : 0 < f)
    (hne : f * pa + (1 - f) * pb ≠ 0) :
    f * pa / (f * pa + (1 - f) * pb) - f = f * (1 - f) * deriv (fun f ↦ log (f * pa + (1 - f) * pb)) f := by
  have hder : HasDerivAt (fun f ↦ log (f * pa + (1 - f) * pb)) _ f :=
    (((hasDerivAt_id' _).mul_const pa).fun_add (((hasDerivAt_id' _).const_sub 1).mul_const pb)).log hne
  rw [hder.deriv]
  field_simp
  ring

/-- For a two-point pattern, first-order propagation of the Poisson variances ya and yb into the estimate f* gives ya·(∂f*/∂ya)² + yb·(∂f*/∂yb)² = 1/(S·J). Here S = ya + yb and J = dl²/(ya/S) + dl²/(yb/S), with dl = pa−pb at the first point. -/
theorem propagated_poisson_variance_of_fraction_for_two_points (dl pb ya yb : ℝ) (hdl : 0 < dl) (hpb : 0 < pb) (hya : 0 < ya) (hyb : 0 < yb) :
    ya * (deriv (fun ya ↦ (ya / (ya + yb) - pb) / dl) ya) ^ 2 + yb * (deriv (fun yb ↦ (ya / (ya + yb) - pb) / dl) yb) ^ 2 = 1 / ((ya + yb) * (dl ^ 2 / (ya / (ya + yb)) + dl ^ 2 / (yb / (ya + yb)))) := by
  have hder1 : HasDerivAt (fun ya ↦ (ya / (ya + yb) - pb) / dl) _ ya :=
    (((hasDerivAt_id' _).fun_div ((hasDerivAt_id' _).add_const yb) (by positivity)).sub_const pb).div_const dl
  have hder2 : HasDerivAt (fun yb ↦ (ya / (ya + yb) - pb) / dl) _ yb :=
    (((hasDerivAt_const _ ya).fun_div ((hasDerivAt_id' _).const_add ya) (by positivity)).sub_const pb).div_const dl
  rw [hder1.deriv, hder2.deriv]
  field_simp
  ring

end PawleyAndLeBailIntensitiesOf
